import Mathlib

/-!
# Extracting the two-photon exchange logarithm in Li⁺

For the 1s² state of Li⁺ (atomic units, lowest order in 1/Z), let x = Zα, with α varied at fixed Z. Two-photon exchange is modelled as X = A + Bx² + x³(C ln x + G). C′ is the x³ ln x coefficient of the self-energy at first order in the electron interaction, after removing the logarithmic term proportional to the electron density at the nucleus. A potential −Kα³/(4πr³) between electrons at distance r and Bethe's formula give D = 3C′/16 and K = (16/3)(1 + C/C′), where Z³D is the electron–electron contact density. C is extracted as [X(8x) − 13X(4x) + 44X(2x) − 32X(x)]/(224 ln 2 · x³), x being the smallest sampled value. In the first theorem, w is the factor a power of x gains when x doubles; in the derivatives, u is C and w is C′.
-/

open Real

namespace ExtractingTheTwoPhotonExchangeLogarithm

/-- For a positive doubling factor w, the product (w − 1)(w − 4)(w − 8) expands to w³ − 13w² + 44w − 32. Its coefficients are the weights in the formula for extracting C. -/
theorem doubling_polynomial_expansion (w : ℝ) (hw : 0 < w) :
    (w - 1) * (w - 4) * (w - 8) = w ^ 3 - 13 * w ^ 2 + 44 * w - 32 := by
  ring

/-- At fixed C′ > 0, the derivative of K = (16/3)(1 + C/C′) with respect to C is 1/D, where D = 3C′/16. -/
theorem potential_strength_deriv_exchange_coefficient (w u : ℝ) (hw : 0 < w) :
    deriv (fun u ↦ 16 / 3 * (1 + u / w)) u = 1 / (3 * w / 16) := by
  have hder : HasDerivAt (fun u ↦ 16 / 3 * (1 + u / w)) _ u :=
    (((hasDerivAt_id' _).div_const w).const_add 1).const_mul (16 / 3)
  rw [hder.deriv]
  ring

/-- At fixed C and for C′ > 0, the derivative of K = (16/3)(1 + C/C′) with respect to C′ is −C/(DC′), where D = 3C′/16. -/
theorem potential_strength_deriv_subtracted_self_energy_coefficient (w u : ℝ) (hw : 0 < w) :
    deriv (fun w ↦ 16 / 3 * (1 + u / w)) w = (-u) / (3 * w / 16 * w) := by
  have hder : HasDerivAt (fun w ↦ 16 / 3 * (1 + u / w)) _ w :=
    (((hasDerivAt_const _ u).fun_div (hasDerivAt_id' _) (by positivity)).const_add 1).const_mul (16 / 3)
  rw [hder.deriv]
  ring

/-- Applied to a term x⁴ sampled at x, 2x, 4x and 8x with x > 0, the formula for extracting C gives 45x/(7 ln 2). This is the shift of the extracted C per unit coefficient of an additional x⁴ term in X. -/
theorem exchange_coefficient_shift_from_quartic_term (x : ℝ) (hx : 0 < x) (hne : 224 * log 2 * x ^ 3 ≠ 0) (hne1 : 7 * log 2 ≠ 0) :
    ((8 * x) ^ 4 - 13 * (4 * x) ^ 4 + 44 * (2 * x) ^ 4 - 32 * x ^ 4) / (224 * log 2 * x ^ 3) = 45 * x / (7 * log 2) := by
  field_simp
  ring

end ExtractingTheTwoPhotonExchangeLogarithm
